import Mathlib

/-!
# Arctangent derivatives for the ground state of the Lieb–Liniger gas

Identical spinless bosons of mass m on a ring repel through a contact interaction of strength g > 0. Here cc is the coupling c = mg/ħ², an inverse length, and q is the difference of two quasi-momenta. The Bethe equations contain the two-body phase θ(q) = 2 arctan(q/c). In the thermodynamic limit the ground-state quasi-momenta are assumed to fill [−K, K] with a continuous density; lam is λ = c/K, and u, v are quasi-momenta divided by K. The weak-coupling analysis writes the Bethe equations with the kernel arctan(λ/(u − v)), and the energy with the kernel λ[1 − χ((u − v)/λ)], where χ(s) = 1 − s arctan(1/s). In the theorem on χ, s stands for (u − v)/λ; in the theorem on arctan(λ/s), s stands for u − v.
-/

open Real

namespace ArctangentDerivativesForTheGroundState

/-- For c > 0, the two-body phase θ(q) = 2 arctan(q/c) has the derivative 2c/(c² + q²) with respect to q. -/
theorem two_body_phase_derivative (cc q : ℝ) (hcc : 0 < cc) (hne : cc ^ 2 + q ^ 2 ≠ 0) :
    deriv (fun q ↦ 2 * arctan (q / cc)) q = 2 * cc / (cc ^ 2 + q ^ 2) := by
  have hder : HasDerivAt (fun q ↦ 2 * arctan (q / cc)) _ q :=
    ((hasDerivAt_id' _).div_const cc).arctan.const_mul 2
  rw [hder.deriv]
  field_simp

/-- For s > 0, the derivative of s + arctan s − s² arctan(1/s) with respect to s is 2χ(s) = 2(1 − s arctan(1/s)). -/
theorem antiderivative_of_twice_chi (s : ℝ) (hs : 0 < s) :
    deriv (fun s ↦ s + arctan s - s ^ 2 * arctan (1 / s)) s = 2 * (1 - s * arctan (1 / s)) := by
  have hder : HasDerivAt (fun s ↦ s + arctan s - s ^ 2 * arctan (1 / s)) _ s :=
    ((hasDerivAt_id' _).fun_add (hasDerivAt_id' _).arctan).fun_sub (((hasDerivAt_id' _).fun_pow 2).fun_mul ((hasDerivAt_const _ 1).fun_div (hasDerivAt_id' _) (by positivity)).arctan)
  rw [hder.deriv]
  field_simp
  ring

/-- For λ > 0 and s > 0, the kernel arctan(λ/s) has the derivative −λ/(λ² + s²) with respect to s. -/
theorem arctan_kernel_derivative (s lam : ℝ) (hs : 0 < s) (hlam : 0 < lam) :
    deriv (fun s ↦ arctan (lam / s)) s = (-lam) / (lam ^ 2 + s ^ 2) := by
  have hder : HasDerivAt (fun s ↦ arctan (lam / s)) _ s :=
    ((hasDerivAt_const _ lam).fun_div (hasDerivAt_id' _) (by positivity)).arctan
  rw [hder.deriv]
  field_simp
  ring

end ArctangentDerivativesForTheGroundState
